import Mathlib

/-!
# Mixed distribution of a hydrogenic atom in diffusion Monte Carlo

In scaled units a hydrogenic atom has Hamiltonian H = −D∇² − Z/r, with r the particle separation, Z the charge number, D = 1/(2μ) and μ the reduced mass. With b = μZ, the ground state is exp(−br), with energy −Db². Diffusion Monte Carlo walkers are guided by the trial function psiT = exp(−ar); vr = −2Da is their radial drift velocity and EL = −Da² + 2D(a−b)/r the local energy. fs = exp(−sr) is an unnormalised walker density. Its mean radius 3/s is taken as given, with s = 2a for the variational density, a+b for the mixed density (trial function times ground state) and 2b for the pure density. The extrapolated radius is twice the mixed minus the variational radius. The relative mismatch d = (a−b)/b is assumed positive wherever it appears.
-/

open Real

namespace MixedDistributionOfAHydrogenicAtom

/-- For the trial function exp(−ar), the radial drift velocity, 2D times its derivative with respect to r divided by the function itself, is the constant −2Da. -/
theorem drift_velocity_of_exponential_trial_function (r a D psiT vr : ℝ) (hr : 0 < r) (ha : 0 < a) (hD : 0 < D)
    (epsiT : psiT = exp ((-a) * r)) (evr : vr = (-2) * D * a) :
    2 * D * deriv (fun r ↦ exp ((-a) * r)) r / psiT = vr := by
  subst evr epsiT
  have hder : HasDerivAt (fun r ↦ exp ((-a) * r)) _ r :=
    ((hasDerivAt_id' _).const_mul (-a)).exp
  rw [hder.deriv]
  field_simp

/-- For the density fs = exp(−sr), minus the divergence of the drift flux, written in radial form as −(1/r²) ∂(r²(−2Da)fs)/∂r, equals 2Da(2/r − s)fs. -/
theorem drift_term_for_exponential_density (r a s D fs : ℝ) (hr : 0 < r) (ha : 0 < a) (hs : 0 < s) (hD : 0 < D)
    (efs : fs = exp ((-s) * r)) :
    (-deriv (fun r ↦ r ^ 2 * ((-2) * D * a) * exp ((-s) * r)) r) / r ^ 2 = 2 * D * a * (2 / r - s) * fs := by
  subst efs
  have hder : HasDerivAt (fun r ↦ r ^ 2 * ((-2) * D * a) * exp ((-s) * r)) _ r :=
    (((hasDerivAt_id' _).fun_pow 2).mul_const ((-2) * D * a)).fun_mul ((hasDerivAt_id' _).const_mul (-s)).exp
  rw [hder.deriv]
  field_simp
  ring

/-- For the density fs = exp(−sr), the radial current of drift and diffusion, vr·fs − D ∂fs/∂r, equals D(s − 2a)fs. -/
theorem walker_current_for_exponential_density (r a s D fs vr : ℝ) (hr : 0 < r) (ha : 0 < a) (hs : 0 < s) (hD : 0 < D)
    (efs : fs = exp ((-s) * r)) (evr : vr = (-2) * D * a) :
    vr * fs - D * deriv (fun r ↦ exp ((-s) * r)) r = D * (s - 2 * a) * fs := by
  subst evr efs
  have hder : HasDerivAt (fun r ↦ exp ((-s) * r)) _ r :=
    ((hasDerivAt_id' _).const_mul (-s)).exp
  rw [hder.deriv]
  ring

/-- The local energy minus the ground-state energy −Db² factors as D(a − b)[2/r − (a + b)]. -/
theorem local_energy_minus_ground_state_energy (r a b D EL : ℝ) (hr : 0 < r) (ha : 0 < a) (hb : 0 < b) (hD : 0 < D)
    (eEL : EL = (-D) * a ^ 2 + 2 * D * (a - b) / r) :
    EL + D * b ^ 2 = D * (a - b) * (2 / r - (a + b)) := by
  subst eEL
  ring

/-- The mixed radius 3/(a + b) minus the pure radius 3/(2b) equals −3(a − b)/[2b(a + b)]. -/
theorem mixed_radius_minus_pure_radius (a b : ℝ) (ha : 0 < a) (hb : 0 < b) :
    3 / (a + b) - 3 / (2 * b) = (-3) * (a - b) / (2 * b * (a + b)) := by
  field_simp
  ring

/-- The derivative of the mixed radius 3/(a + b) with respect to the trial exponent a, taken at a = b, is −3/(4b²). -/
theorem slope_of_mixed_radius_at_exact_exponent (b : ℝ) (hb : 0 < b) :
    deriv (fun a ↦ 3 / (a + b)) b = (-3) / (4 * b ^ 2) := by
  have hder : HasDerivAt (fun a ↦ 3 / (a + b)) _ b :=
    (hasDerivAt_const _ 3).fun_div ((hasDerivAt_id' _).add_const b) (by positivity)
  rw [hder.deriv]
  ring

/-- For a = b(1 + d) with d > 0, the relative error of the mixed radius with respect to the pure radius is −d/(2 + d). -/
theorem relative_error_of_mixed_radius (b d : ℝ) (hb : 0 < b) (hd : 0 < d) :
    3 / (b * (1 + d) + b) / (3 / (2 * b)) - 1 = (-d) / (2 + d) := by
  field_simp
  ring

/-- For a = b(1 + d) with d > 0, the relative error of the variational radius with respect to the pure radius is −d/(1 + d). -/
theorem relative_error_of_variational_radius (b d : ℝ) (hb : 0 < b) (hd : 0 < d) :
    3 / (2 * (b * (1 + d))) / (3 / (2 * b)) - 1 = (-d) / (1 + d) := by
  field_simp
  ring

/-- For a = b(1 + d) with d > 0, the relative error of the extrapolated radius with respect to the pure radius is −d²/[(1 + d)(2 + d)]. -/
theorem relative_error_of_extrapolated_radius (b d : ℝ) (hb : 0 < b) (hd : 0 < d) :
    (6 / (b * (1 + d) + b) - 3 / (2 * (b * (1 + d)))) / (3 / (2 * b)) - 1 = (-d ^ 2) / ((1 + d) * (2 + d)) := by
  field_simp
  ring

/-- For d > 0, the relative error of the extrapolated radius, written as twice the mixed error minus the variational error, equals the mixed error −d/(2 + d) multiplied by d/(1 + d). -/
theorem extrapolated_error_as_multiple_of_mixed_error (d : ℝ) (hd : 0 < d) :
    (-2) * d / (2 + d) + d / (1 + d) = (-d) / (2 + d) * (d / (1 + d)) := by
  field_simp
  ring

end MixedDistributionOfAHydrogenicAtom
